# A root of the doubles equation gives the exact lowest energy of the $S_z=0$ Hubbard dimer for $U\neq0$

Two electrons of opposite spin on two sites are described here by the pair $(i,j)$: the spin-up electron sits on site $i$ and the spin-down electron on site $j$, with $i,j\in\{0,1\}$. Spin already labels the electrons, so these four configurations span the whole $S_z=0$ sector of the half-filled dimer, and no antisymmetrisation is needed. In the order $(0,0),(0,1),(1,0),(1,1)$ the Hamiltonian is

$$H=-t\,(X\otimes 1+1\otimes X)+U\,\mathrm{diag}(1,0,0,1),\qquad X=\begin{pmatrix}0&1\\1&0\end{pmatrix}.$$

The real number $t$ is the hopping amplitude, and $U$ is the energy of two electrons sharing a site, repulsive when positive.

Let $b=(1,1)/\sqrt2$ and $a=(1,-1)/\sqrt2$. They are called the bonding and antibonding orbitals, names that fit $t>0$; for $t<0$ the orbital $b$ has the higher energy. Write $bb$ and $aa$ for the states with both electrons in one of them. The coupled-cluster doubles (CCD) state is $v=bb+c\,aa$, with one real amplitude $c$. It is an eigenvector with energy $E$ exactly when

$$E=\frac U2-2t+\frac{Uc}2,\qquad \frac U2+4tc-\frac U2c^2=0 .$$

For $U\neq0$, the root $c=(4t-\sqrt{16t^2+U^2})/U$ gives the lowest eigenvalue of $H$, and the other root gives the highest. For this two-electron, two-site model, CCD is therefore exact, which makes the dimer a convenient check on a coupled-cluster program.

## From four components to one quadratic

In the site basis $bb=\tfrac12(1,1,1,1)$ and $aa=\tfrac12(1,-1,-1,1)$. Hence $v$ has the component $(1+c)/2$ on each doubly occupied configuration and $(1-c)/2$ on each singly occupied one. The four components of $Hv=Ev$ reduce to two equations:

$$\frac{U(1+c)}2-t(1-c)=\frac{E(1+c)}2,\qquad -t(1+c)=\frac{E(1-c)}2 .$$

Their sum is $E=U/2-2t+Uc/2$. Their difference is $U(1+c)/2+2tc=Ec$, and inserting $E$ gives the quadratic. Sum and difference together are equivalent to the original pair, so the argument runs both ways. The vector is never zero, because $(1+c)/2+(1-c)/2=1$.

For $U\neq0$, multiplying the quadratic by $-2U$ and completing the square gives $(Uc-4t)^2=16t^2+U^2$. If $r$ is either square root of the right-hand side, then $c=(4t-r)/U$ and $E=U/2-r/2$. Since $\sqrt{16t^2+U^2}/2=\sqrt{U^2/4+4t^2}$, the two energies are $U/2\mp\sqrt{U^2/4+4t^2}$.

## No eigenvalue lies outside the two CCD energies

Now let $v$ be any eigenvector, with components $v_{ij}$. Its equations are

$$(E-U)v_{00}=(E-U)v_{11}=-t(v_{01}+v_{10}),\qquad Ev_{01}=Ev_{10}=-t(v_{00}+v_{11}).$$

Suppose $E(E-U)>4t^2$. Then neither $E$ nor $E-U$ is zero, so $v_{00}=v_{11}$. Multiplying the first equation by $E$ and using the second gives

$$E(E-U)v_{00}=2t^2(v_{00}+v_{11})=4t^2v_{00}.$$

This forces $v_{00}=0$, and then every component vanishes, which an eigenvector does not allow. Hence $E(E-U)\le4t^2$, or equivalently $(E-U/2)^2\le U^2/4+4t^2$. For $U\neq0$ the two CCD energies are the ends of this interval.

## The dimer at $t=1$, $U=3$

Here $\sqrt{16+9}=5$, so $c=-1/3$ and $E=3/2-5/2=-1$. The components of $v$ are $1/3$ on the doubly occupied and $2/3$ on the singly occupied configurations. As a check, $3\cdot\tfrac13-\tfrac43=-\tfrac13$ and $-\tfrac23$ are indeed $-1$ times these components.

The squared norm of $v$ is $1+c^2=10/9$. The normalised state is $v/\sqrt{1+c^2}$, with weight $1/10$ on $aa$ and probability $1/5$ of double occupation. The energy of $bb$ alone is $-1/2$, so correlation lowers it by another $1/2$.

The amplitude can also be sought by iteration. For $t>0$ the simplest update is

$$c\leftarrow-\frac{U}{8t}(1-c^2),$$

where the linear coefficient $4t$ of the quadratic is the orbital-energy cost of moving the pair. Starting from $c=0$, the first values are $-0.375$, $-0.322$ and $-0.336$, which approach $-1/3$. Convergence is not guaranteed for every $U$: when $|U|>4\sqrt3\,t$, this plain update moves nearby values away from the lowest-energy root.

## Hamiltonian and states in Lean

```lean
import Mathlib

open Matrix
open scoped Kronecker

namespace HubbardDimerCCD

noncomputable section
```

The matrix `hop` is $X$, and `⊗ₖ` is the Kronecker product.

```lean
/-- Hopping of one electron between the two sites. -/
def hop : Matrix (Fin 2) (Fin 2) ℝ := !![0, 1; 1, 0]

/-- The Hubbard dimer with one spin-up and one spin-down electron; the index `(i, j)` puts the
spin-up electron on site `i` and the spin-down electron on site `j`. -/
def hubbard (t U : ℝ) : Matrix (Fin 2 × Fin 2) (Fin 2 × Fin 2) ℝ :=
  (-t) • (hop ⊗ₖ (1 : Matrix (Fin 2) (Fin 2) ℝ) + (1 : Matrix (Fin 2) (Fin 2) ℝ) ⊗ₖ hop)
    + U • Matrix.diagonal (fun p => if p.1 = p.2 then 1 else 0)
```

The diagonal term tests whether the two site indices agree, which reproduces $\mathrm{diag}(1,0,0,1)$. Neither `t` nor `U` is given a sign.

```lean
/-- The normalised even combination of the two sites, the bonding orbital for a positive hopping
amplitude. -/
def bonding : Fin 2 → ℝ := ![1 / √2, 1 / √2]

/-- The normalised odd combination of the two sites, the antibonding orbital for a positive hopping
amplitude. -/
def antibonding : Fin 2 → ℝ := ![1 / √2, -(1 / √2)]

/-- Both electrons, with opposite spins, in the same orbital `φ`. -/
def pair (φ : Fin 2 → ℝ) : Fin 2 × Fin 2 → ℝ := fun p => φ p.1 * φ p.2

/-- The doubles state: the bonding pair plus `c` times the antibonding pair. -/
def ccdState (c : ℝ) : Fin 2 × Fin 2 → ℝ := pair bonding + c • pair antibonding
```

The coefficient of $bb$ in `ccdState c` is fixed at 1. This is the intermediate normalisation of coupled-cluster theory, and the state has norm $\sqrt{1+c^2}$.

```lean
/-- The operator that moves the pair from the bonding to the antibonding orbital. -/
def pairExcitation : Matrix (Fin 2 × Fin 2) (Fin 2 × Fin 2) ℝ :=
  Matrix.vecMulVec (pair antibonding) (pair bonding)
```

The operator `pairExcitation` is $|aa\rangle\langle bb|$.

```lean
/-- `v` is a nonzero solution of the eigenvalue equation of `H` with energy `E`. -/
def IsEigenpair (H : Matrix (Fin 2 × Fin 2) (Fin 2 × Fin 2) ℝ)
    (v : Fin 2 × Fin 2 → ℝ) (E : ℝ) : Prop := v ≠ 0 ∧ H *ᵥ v = E • v
```

An eigenpair requires a nonzero vector. Real vectors suffice for the spectrum because $H$ is real and symmetric.

## Components and the exponential ansatz

The next two results supply the site components used above. The first rests on $(1/\sqrt2)^2=1/2$, and the second expands the matrix-vector product.

```lean
/-- The bonding pair has amplitude 1/2 on each site configuration, the antibonding pair 1/2 on
the doubly occupied and -1/2 on the singly occupied ones. -/
theorem pair_components :
    (∀ p, pair bonding p = 1 / 2) ∧ pair antibonding (0, 0) = 1 / 2 ∧
    pair antibonding (0, 1) = -1 / 2 ∧ pair antibonding (1, 0) = -1 / 2 ∧
    pair antibonding (1, 1) = 1 / 2 := by
  have half : 1 / √2 * (1 / √2) = (1 / 2 : ℝ) := by
    rw [div_mul_div_comm, one_mul, Real.mul_self_sqrt (by norm_num)]
  refine ⟨?_, half, ?_, ?_, ?_⟩
  · rintro ⟨i, j⟩
    fin_cases i <;> fin_cases j <;> exact half
  · change 1 / √2 * -(1 / √2) = (-1 / 2 : ℝ)
    linear_combination -half
  · change -(1 / √2) * (1 / √2) = (-1 / 2 : ℝ)
    linear_combination -half
  · change -(1 / √2) * -(1 / √2) = (1 / 2 : ℝ)
    linear_combination half

/-- The Hamiltonian in the site basis: hopping connects doubly and singly occupied
configurations, and a doubly occupied site costs `U`. -/
theorem hubbard_components (t U : ℝ) (v : Fin 2 × Fin 2 → ℝ) :
    (hubbard t U *ᵥ v) (0, 0) = U * v (0, 0) - t * (v (0, 1) + v (1, 0)) ∧
    (hubbard t U *ᵥ v) (0, 1) = -t * (v (0, 0) + v (1, 1)) ∧
    (hubbard t U *ᵥ v) (1, 0) = -t * (v (0, 0) + v (1, 1)) ∧
    (hubbard t U *ᵥ v) (1, 1) = U * v (1, 1) - t * (v (0, 1) + v (1, 0)) := by
  simp only [Matrix.mulVec, dotProduct, Fintype.sum_prod_type, Fin.sum_univ_two]
  refine ⟨?_, ?_, ?_, ?_⟩ <;>
    simp [hubbard, hop, Matrix.kroneckerMap_apply] <;>
    ring
```

Coupled-cluster theory writes its state as an exponential acting on a reference, here $e^{T}bb$ with $T=c\,|aa\rangle\langle bb|$. Since $\langle bb|aa\rangle=0$, $T^2=0$ and the exponential is $1+T$. The proof establishes these facts as `hsq` and `hexp`, then applies $T$ to $bb$ in `hT`.

```lean
/-- The exponential of the pair excitation with amplitude `c`, applied to the bonding pair,
is the doubles state. -/
theorem exp_pairExcitation (c : ℝ) :
    IsNilpotent.exp (c • pairExcitation) *ᵥ pair bonding = ccdState c := by
  obtain ⟨hb, a00, a01, a10, a11⟩ := pair_components
  -- a second pair excitation is impossible, so the series stops after the linear term
  have hsq : (c • pairExcitation) ^ 2 = 0 := by
    rw [pow_two]
    ext p q
    simp only [pairExcitation, Matrix.mul_apply, Matrix.smul_apply, Matrix.vecMulVec_apply,
      smul_eq_mul, Fintype.sum_prod_type, Fin.sum_univ_two, Matrix.zero_apply,
      hb, a00, a01, a10, a11]
    ring
  have hexp : IsNilpotent.exp (c • pairExcitation) = 1 + c • pairExcitation := by
    rw [IsNilpotent.exp_eq_sum hsq]
    simp [Finset.sum_range_succ]
  have hT : (c • pairExcitation) *ᵥ pair bonding = c • pair antibonding := by
    ext p
    simp only [pairExcitation, Matrix.mulVec, dotProduct, Matrix.smul_apply,
      Matrix.vecMulVec_apply, smul_eq_mul, Fintype.sum_prod_type, Fin.sum_univ_two,
      Pi.smul_apply, hb]
    ring
  rw [hexp, Matrix.add_mulVec, Matrix.one_mulVec, hT, ccdState]
```

## The amplitude equation as an equivalence

The theorem `ccd_eigenpair_iff` holds for all real `t`, `U`, `c` and `E`, including $U=0$. In the forward direction, `e0` and `e1` are the equations at $(0,0)$ and $(0,1)$. The first `linear_combination` uses their sum to obtain the energy. The second takes their difference and subtracts $c$ times their sum, which eliminates $E$. In the reverse direction, the components at $(0,0)$ and $(0,1)$ cannot both vanish, and each of the four component equations follows from half the quadratic with a suitable sign.

```lean
/-- The doubles state is an eigenvector with energy `E` exactly when `c` solves the quadratic
amplitude equation and `E` is given by the linear energy formula. -/
theorem ccd_eigenpair_iff (t U c E : ℝ) :
    IsEigenpair (hubbard t U) (ccdState c) E ↔
      E = U / 2 - 2 * t + U * c / 2 ∧ U / 2 + 4 * t * c - U / 2 * c ^ 2 = 0 := by
  obtain ⟨hb, a00, a01, a10, a11⟩ := pair_components
  obtain ⟨k00, k01, k10, k11⟩ := hubbard_components t U (ccdState c)
  have c00 : ccdState c (0, 0) = (1 + c) / 2 := by
    simp only [ccdState, Pi.add_apply, Pi.smul_apply, smul_eq_mul, hb, a00]; ring
  have c01 : ccdState c (0, 1) = (1 - c) / 2 := by
    simp only [ccdState, Pi.add_apply, Pi.smul_apply, smul_eq_mul, hb, a01]; ring
  have c10 : ccdState c (1, 0) = (1 - c) / 2 := by
    simp only [ccdState, Pi.add_apply, Pi.smul_apply, smul_eq_mul, hb, a10]; ring
  have c11 : ccdState c (1, 1) = (1 + c) / 2 := by
    simp only [ccdState, Pi.add_apply, Pi.smul_apply, smul_eq_mul, hb, a11]; ring
  rw [c00, c01, c10] at k00
  rw [c00, c11] at k01 k10
  rw [c01, c10, c11] at k11
  constructor
  · rintro ⟨-, h⟩
    have e0 := congrFun h (0, 0)
    have e1 := congrFun h (0, 1)
    rw [k00, Pi.smul_apply, smul_eq_mul, c00] at e0
    rw [k01, Pi.smul_apply, smul_eq_mul, c01] at e1
    -- the sum projects on the bonding pair, the difference on the antibonding pair
    exact ⟨by linear_combination -e0 - e1, by linear_combination e0 - e1 - c * (e0 + e1)⟩
  · rintro ⟨rfl, hR⟩
    refine ⟨fun h => ?_, ?_⟩
    · have z0 := congrFun h (0, 0)
      have z1 := congrFun h (0, 1)
      rw [c00, Pi.zero_apply] at z0
      rw [c01, Pi.zero_apply] at z1
      linarith
    · funext ⟨i, j⟩
      rw [Pi.smul_apply, smul_eq_mul]
      fin_cases i <;> fin_cases j
      · refine k00.trans (Eq.trans ?_ (congrArg _ c00.symm))
        linear_combination hR / 2
      · refine k01.trans (Eq.trans ?_ (congrArg _ c01.symm))
        linear_combination -hR / 2
      · refine k10.trans (Eq.trans ?_ (congrArg _ c10.symm))
        linear_combination -hR / 2
      · refine k11.trans (Eq.trans ?_ (congrArg _ c11.symm))
        linear_combination hR / 2
```

## Bounds on the whole spectrum

The theorem `eigenvalue_bound` concerns every eigenvector in the sector, including those outside the span of $bb$ and $aa$. Its intermediate statement `key` is $E(E-U)\le4t^2$, proved by contradiction as above: `hp` gives $v_{00}=v_{11}$, and `p0`, `w0`, `q0` and `r0` make the four components vanish. Completing the square then yields the absolute-value bound.

```lean
/-- Every eigenvalue of the dimer lies within `√(U²/4 + 4t²)` of `U/2`. -/
theorem eigenvalue_bound {t U E : ℝ} {v : Fin 2 × Fin 2 → ℝ}
    (h : IsEigenpair (hubbard t U) v E) : |E - U / 2| ≤ √(U ^ 2 / 4 + 4 * t ^ 2) := by
  obtain ⟨h0, h⟩ := h
  obtain ⟨k00, k01, k10, k11⟩ := hubbard_components t U v
  rw [h, Pi.smul_apply, smul_eq_mul] at k00 k01 k10 k11
  have key : E * (E - U) ≤ 4 * t ^ 2 := by
    by_contra hlt
    have hgt : 4 * t ^ 2 < E * (E - U) := lt_of_not_ge hlt
    have hpos : 0 < E * (E - U) := lt_of_le_of_lt (by positivity) hgt
    have hE : E ≠ 0 := left_ne_zero_of_mul hpos.ne'
    have hEU : E - U ≠ 0 := right_ne_zero_of_mul hpos.ne'
    -- outside the bound all four amplitudes vanish
    have hp : v (0, 0) = v (1, 1) :=
      mul_left_cancel₀ hEU (by linear_combination k00 - k11)
    have p0 : v (0, 0) = 0 := by
      refine mul_left_cancel₀ (sub_ne_zero.mpr hgt.ne') ?_
      linear_combination E * k00 - t * (k01 + k10) - 2 * t ^ 2 * hp
    have w0 : v (1, 1) = 0 := hp.symm.trans p0
    have q0 : v (0, 1) = 0 :=
      mul_left_cancel₀ hE (by linear_combination k01 - t * p0 - t * w0)
    have r0 : v (1, 0) = 0 :=
      mul_left_cancel₀ hE (by linear_combination k10 - t * p0 - t * w0)
    apply h0
    funext ⟨i, j⟩
    fin_cases i <;> fin_cases j
    exacts [p0, q0, r0, w0]
  exact Real.abs_le_sqrt (by linarith [show (E - U / 2) ^ 2 = E * (E - U) + U ^ 2 / 4 by ring])
```

## Both roots attain the bounds

The lemma `ccd_root` treats both roots at once, since its `r` may have either sign. It assumes $U\neq0$, meaning that the electrons do interact; this permits the division in the amplitude formula. The proof checks the two conditions of `ccd_eigenpair_iff`, using $Uc=4t-r$.

```lean
/-- For `U ≠ 0` and either square root `r` of `16t² + U²`, the amplitude `(4t - r)/U` gives an
eigenvector with energy `U/2 - r/2`. -/
theorem ccd_root {t U r : ℝ} (hU : U ≠ 0) (hr : r ^ 2 = 16 * t ^ 2 + U ^ 2) :
    IsEigenpair (hubbard t U) (ccdState ((4 * t - r) / U)) (U / 2 - r / 2) := by
  have hc : U * ((4 * t - r) / U) = 4 * t - r := by field_simp
  rw [ccd_eigenpair_iff]
  generalize (4 * t - r) / U = c at hc ⊢
  refine ⟨by linear_combination -hc / 2, mul_left_cancel₀ hU ?_⟩
  linear_combination (4 * t - (U * c + 4 * t - r) / 2) * hc - hr / 2
```

The next lemma matches the square root in the amplitude to the one in the energy.

```lean
/-- The two ways of writing the square root in the amplitude and in the energy agree. -/
theorem sqrt_energy (t U : ℝ) :
    √(U ^ 2 / 4 + 4 * t ^ 2) = √(16 * t ^ 2 + U ^ 2) / 2 := by
  have hr : √(16 * t ^ 2 + U ^ 2) ^ 2 = 16 * t ^ 2 + U ^ 2 := Real.sq_sqrt (by positivity)
  rw [show U ^ 2 / 4 + 4 * t ^ 2 = (√(16 * t ^ 2 + U ^ 2) / 2) ^ 2 by
    linear_combination -hr / 4]
  exact Real.sqrt_sq (by positivity)
```

Each final theorem has two parts: the stated CCD vector is an eigenvector with the stated energy, and no eigenvalue lies beyond that energy. The lowest state uses the positive square root in `ccd_root`, and the highest uses the negative one. The bounds are the two halves of `eigenvalue_bound`.

```lean
/-- For `U ≠ 0` the doubles state with `c = (4t - √(16t² + U²))/U` is an eigenvector with energy
`U/2 - √(U²/4 + 4t²)`, and no eigenvalue is lower. -/
theorem ccd_ground_state (t : ℝ) {U : ℝ} (hU : U ≠ 0) :
    IsEigenpair (hubbard t U) (ccdState ((4 * t - √(16 * t ^ 2 + U ^ 2)) / U))
      (U / 2 - √(U ^ 2 / 4 + 4 * t ^ 2)) ∧
    ∀ v E, IsEigenpair (hubbard t U) v E → U / 2 - √(U ^ 2 / 4 + 4 * t ^ 2) ≤ E := by
  constructor
  · rw [sqrt_energy]
    exact ccd_root hU (Real.sq_sqrt (by positivity))
  · intro v E h
    linarith [(abs_le.mp (eigenvalue_bound h)).1]

/-- For `U ≠ 0` the other root `c = (4t + √(16t² + U²))/U` gives an eigenvector with energy
`U/2 + √(U²/4 + 4t²)`, and no eigenvalue is higher. -/
theorem ccd_highest_state (t : ℝ) {U : ℝ} (hU : U ≠ 0) :
    IsEigenpair (hubbard t U) (ccdState ((4 * t + √(16 * t ^ 2 + U ^ 2)) / U))
      (U / 2 + √(U ^ 2 / 4 + 4 * t ^ 2)) ∧
    ∀ v E, IsEigenpair (hubbard t U) v E → E ≤ U / 2 + √(U ^ 2 / 4 + 4 * t ^ 2) := by
  constructor
  · have h := ccd_root (t := t) (r := -√(16 * t ^ 2 + U ^ 2)) hU
      (by rw [neg_sq, Real.sq_sqrt (by positivity)])
    rw [sub_neg_eq_add, neg_div, sub_neg_eq_add] at h
    rw [sqrt_energy]
    exact h
  · intro v E h
    linarith [(abs_le.mp (eigenvalue_bound h)).2]

end

end HubbardDimerCCD
```

```lean
#print axioms HubbardDimerCCD.exp_pairExcitation
-- 'HubbardDimerCCD.exp_pairExcitation' depends on axioms: [propext, Classical.choice, Quot.sound]
#print axioms HubbardDimerCCD.ccd_root
-- 'HubbardDimerCCD.ccd_root' depends on axioms: [propext, Classical.choice, Quot.sound]
#print axioms HubbardDimerCCD.ccd_ground_state
-- 'HubbardDimerCCD.ccd_ground_state' depends on axioms: [propext, Classical.choice, Quot.sound]
#print axioms HubbardDimerCCD.ccd_highest_state
-- 'HubbardDimerCCD.ccd_highest_state' depends on axioms: [propext, Classical.choice, Quot.sound]
```

The exactness proved here is for two electrons on two sites. Single excitations are not needed because exchanging the two sites leaves $bb$ and $aa$ unchanged but reverses the sign of a state with one electron in each orbital. Without such a symmetry, even two electrons generally require single excitations as well as doubles. With more than two electrons, truncating the cluster operator at doubles is in general an approximation.
